import Mathlib

/-!
# Cubic Auger decay and its sensitivity to the initial density

A laser pulse leaves equal, uniform electron and hole densities in a model of silicon, and Auger recombination is the only loss. The premise here is that the low-density cubic law dn/dt = −a·n³ holds for the pair density n from the end of the pulse onwards, with a constant coefficient and no saturation of the recombination rate per pair by screening.

In the theorems, a is the Auger coefficient, s is the time since the end of the pulse, and v is the initial pair density; all three are positive. The expression v/√(1 + 2·a·v²·s) is the density n at time s under this law. The memory of the initial density is measured by the logarithmic sensitivity S = ∂ln n/∂ln v = v·∂ln n/∂v at fixed s.
-/

open Real

namespace CubicAugerDecayAndItsSensitivity

/-- The density n = v/√(1 + 2·a·v²·s) satisfies the cubic Auger rate equation dn/ds = −a·n³ at every time s > 0. -/
theorem density_satisfies_cubic_auger_law (a s v : ℝ) (ha : 0 < a) (hs : 0 < s) (hv : 0 < v) :
    deriv (fun s ↦ v / √(1 + 2 * a * v ^ 2 * s)) s = (-a) * (v / √(1 + 2 * a * v ^ 2 * s)) ^ 3 := by
  have hder : HasDerivAt (fun s ↦ v / √(1 + 2 * a * v ^ 2 * s)) _ s :=
    (hasDerivAt_const _ v).fun_div ((((hasDerivAt_id' _).const_mul (2 * a * v ^ 2)).const_add 1).sqrt (by positivity)) (by positivity)
  rw [hder.deriv]
  ring

/-- For the cubic-law density n = v/√(1 + 2·a·v²·s), the logarithmic sensitivity to the initial density at fixed time, v·∂ln n/∂v, equals 1/(1 + 2·a·v²·s). -/
theorem cubic_law_sensitivity_to_initial_density (a s v : ℝ) (ha : 0 < a) (hs : 0 < s) (hv : 0 < v) :
    v * deriv (fun v ↦ log (v / √(1 + 2 * a * v ^ 2 * s))) v = 1 / (1 + 2 * a * v ^ 2 * s) := by
  have hder : HasDerivAt (fun v ↦ log (v / √(1 + 2 * a * v ^ 2 * s))) _ v :=
    ((hasDerivAt_id' _).fun_div ((((((hasDerivAt_id' _).fun_pow 2).const_mul (2 * a)).mul_const s).const_add 1).sqrt (by positivity)) (by positivity)).log (by positivity)
  rw [hder.deriv]
  field_simp
  rw [Real.sq_sqrt (by positivity)]
  ring

end CubicAugerDecayAndItsSensitivity
